import Mathlib

/-!
# Fringe shift and contrast loss of a transparent membrane at finite aperture

A transparent, plane-parallel membrane of refractive index nn and thickness dd stands in vacuum. Light of vacuum wavelength LL is focused on it with numerical aperture aa. At normal incidence, one round trip adds the phase 4π·nn·dd/LL. The objective obeys the sine condition, its pupil is uniformly filled with unpolarised light, and different directions add in power. The fringe amplitude is taken as independent of the incidence angle θ, and the phase is expanded to first order in sin²θ.

Averaging over the pupil then lowers the phase of the two-beam fringe by the fraction aa²/(4·nn²) and multiplies its amplitude by sin x / x, where x = π·dd·aa²/(nn·LL) is half the spread of phases across the pupil. The slope of sin x / x determines how an error in the measured contrast affects the inferred x. Derivatives are taken with respect to x.
-/

open Real

namespace FringeShiftAndContrastLossOf

/-- For positive index, thickness, aperture and wavelength, the round-trip phase at normal incidence, 4π·nn·dd/LL, times the fraction aa²/(4·nn²) equals π·dd·aa²/(nn·LL), the half spread of phases x. -/
theorem round_trip_phase_times_aperture_fraction_eq_half_spread (nn dd aa LL : ℝ) (hnn : 0 < nn) (hdd : 0 < dd) (haa : 0 < aa) (hLL : 0 < LL) :
    4 * π * nn * dd / LL * aa ^ 2 / (4 * nn ^ 2) = π * dd * aa ^ 2 / (nn * LL) := by
  field_simp

/-- For x > 0, the fringe amplitude factor sin x / x has the derivative (x·cos x − sin x)/x². -/
theorem slope_of_fringe_amplitude_factor (x : ℝ) (hx : 0 < x) :
    deriv (fun x ↦ sin x / x) x = (x * cos x - sin x) / x ^ 2 := by
  have hder : HasDerivAt (fun x ↦ sin x / x) _ x :=
    (hasDerivAt_id' _).sin.fun_div (hasDerivAt_id' _) (by positivity)
  rw [hder.deriv]
  ring

/-- For x > 0, the numerator x·cos x − sin x of the amplitude factor's slope has the derivative −x·sin x. -/
theorem derivative_of_slope_numerator (x : ℝ) (hx : 0 < x) :
    deriv (fun x ↦ x * cos x - sin x) x = (-x) * sin x := by
  have hder : HasDerivAt (fun x ↦ x * cos x - sin x) _ x :=
    ((hasDerivAt_id' _).fun_mul (hasDerivAt_id' _).cos).fun_sub (hasDerivAt_id' _).sin
  rw [hder.deriv]
  ring

end FringeShiftAndContrastLossOf
